import Mathlib

/-!
# Effective stiffness of a fine periodic multilayer

Isotropic, linearly elastic layers normal to axis 3 are perfectly bonded and repeat periodically. In static equilibrium, with every period loaded alike, in-plane strains and interface tractions are uniform.

For one layer, l and g are the Lamé constants (g the shear modulus), assumed positive; ms = l+2g; qs = 4g(l+g)/ms is the plane-stress stiffness. x1, x2, eps3 are the normal strains along axes 1, 2, 3, and t3 is the normal stress along axis 3.

For two layers with thickness fractions f and 1−f, the values of l, g, ms are l1, g1, m1 and l2, g2, m2; ⟨·⟩ denotes the thickness average. The effective Voigt stiffnesses k11, k12, k13, k33, k44, k66 relate mean stress to mean strain (with engineering shear strains); their formulas are taken as given. ky is the average of the biaxial modulus 2g(3l+2g)/ms.
-/

open Real

namespace EffectiveStiffnessOfAFinePeriodic

/-- In a layer with strain eps3 = t3/ms − (l/ms)(x1 + x2) along the stacking axis, Hooke's law gives the normal stress t3 along that axis. -/
theorem transverse_strain_satisfies_hooke_law (l g x1 x2 t3 ms eps3 : ℝ) (hl : 0 < l) (hg : 0 < g) (ems : ms = l + 2 * g)
    (eeps3 : eps3 = t3 / ms - l / ms * (x1 + x2)) :
    l * (x1 + x2) + ms * eps3 = t3 := by
  subst eeps3 ems
  field_simp
  ring

/-- The combination ms − l²/ms equals the plane-stress stiffness qs = 4g(l + g)/(l + 2g). -/
theorem plane_stress_stiffness_closed_form (l g ms qs : ℝ) (hl : 0 < l) (hg : 0 < g) (ems : ms = l + 2 * g)
    (eqs : qs = 4 * g * (l + g) / (l + 2 * g)) :
    ms - l ^ 2 / ms = qs := by
  subst eqs ems
  field_simp
  ring

/-- With eps3 eliminated, Hooke's law for the normal stress along axis 1 in a layer becomes qs·x1 + (qs − 2g)·x2 + (l/ms)·t3. -/
theorem in_plane_stress_from_uniform_components (l g x1 x2 t3 ms eps3 qs : ℝ) (hl : 0 < l) (hg : 0 < g) (ems : ms = l + 2 * g)
    (eeps3 : eps3 = t3 / ms - l / ms * (x1 + x2)) (eqs : qs = 4 * g * (l + g) / (l + 2 * g)) :
    ms * x1 + l * x2 + l * eps3 = qs * x1 + (qs - 2 * g) * x2 + l / ms * t3 := by
  subst eqs eeps3 ems
  field_simp
  ring

/-- In a layer, the sum of the three products of normal stress and normal strain equals (qs − g)(x1 + x2)² + g(x1 − x2)² + t3²/ms. -/
theorem normal_energy_terms_as_sum_of_squares (l g x1 x2 t3 ms eps3 qs : ℝ) (hl : 0 < l) (hg : 0 < g) (ems : ms = l + 2 * g)
    (eeps3 : eps3 = t3 / ms - l / ms * (x1 + x2)) (eqs : qs = 4 * g * (l + g) / (l + 2 * g)) :
    (ms * x1 + l * x2 + l * eps3) * x1 + (l * x1 + ms * x2 + l * eps3) * x2 + t3 * eps3 = (qs - g) * (x1 + x2) ^ 2 + g * (x1 - x2) ^ 2 + t3 ^ 2 / ms := by
  subst eqs eeps3 ems
  field_simp
  ring

/-- The biaxial modulus 2(qs − g) of a layer equals 2g(3l + 2g)/(l + 2g). -/
theorem layer_biaxial_modulus_closed_form (l g qs : ℝ) (hl : 0 < l) (hg : 0 < g) (eqs : qs = 4 * g * (l + g) / (l + 2 * g)) :
    2 * (qs - g) = 2 * g * (3 * l + 2 * g) / (l + 2 * g) := by
  subst eqs
  field_simp
  ring

/-- For two layers with the same Lamé constants l1 and g1, the formula k11 = ⟨qs⟩ + k13²/k33 reduces to l1 + 2·g1. -/
theorem identical_layers_k11_eq_longitudinal_modulus (l1 g1 f : ℝ) (hl1 : 0 < l1) (hg1 : 0 < g1) (hf : 0 < f)
    (hne : 1 / (f / (l1 + 2 * g1) + (1 - f) / (l1 + 2 * g1)) ≠ 0)
    (hne1 : f / (l1 + 2 * g1) + (1 - f) / (l1 + 2 * g1) ≠ 0) :
    f * 4 * g1 * (l1 + g1) / (l1 + 2 * g1) + (1 - f) * 4 * g1 * (l1 + g1) / (l1 + 2 * g1) + (1 / (f / (l1 + 2 * g1) + (1 - f) / (l1 + 2 * g1)) * (f * l1 / (l1 + 2 * g1) + (1 - f) * l1 / (l1 + 2 * g1))) ^ 2 / (1 / (f / (l1 + 2 * g1) + (1 - f) / (l1 + 2 * g1))) = l1 + 2 * g1 := by
  field_simp
  ring

/-- For two layers with the same Lamé constants l1 and g1, the formula k12 = k11 − 2⟨g⟩ reduces to l1. -/
theorem identical_layers_k12_eq_lame_constant (l1 g1 f : ℝ) (hl1 : 0 < l1) (hg1 : 0 < g1) (hf : 0 < f)
    (hne : 1 / (f / (l1 + 2 * g1) + (1 - f) / (l1 + 2 * g1)) ≠ 0)
    (hne1 : f / (l1 + 2 * g1) + (1 - f) / (l1 + 2 * g1) ≠ 0) :
    f * 4 * g1 * (l1 + g1) / (l1 + 2 * g1) + (1 - f) * 4 * g1 * (l1 + g1) / (l1 + 2 * g1) + (1 / (f / (l1 + 2 * g1) + (1 - f) / (l1 + 2 * g1)) * (f * l1 / (l1 + 2 * g1) + (1 - f) * l1 / (l1 + 2 * g1))) ^ 2 / (1 / (f / (l1 + 2 * g1) + (1 - f) / (l1 + 2 * g1))) - 2 * (f * g1 + (1 - f) * g1) = l1 := by
  field_simp
  ring

/-- For two layers, the in-plane shear stiffness k66 = ⟨g⟩ and the transverse shear stiffness k44 = 1/⟨1/g⟩ differ by k66 − k44 = f(1 − f)(g1 − g2)²/(f·g2 + (1 − f)·g1). -/
theorem two_layer_shear_stiffness_difference (g1 g2 f k44 k66 : ℝ) (hg1 : 0 < g1) (hg2 : 0 < g2) (hf : 0 < f)
    (hne : f / g1 + (1 - f) / g2 ≠ 0) (hne1 : f * g2 + (1 - f) * g1 ≠ 0)
    (ek44 : k44 = 1 / (f / g1 + (1 - f) / g2)) (ek66 : k66 = f * g1 + (1 - f) * g2) :
    k66 - k44 = f * (1 - f) * (g1 - g2) ^ 2 / (f * g2 + (1 - f) * g1) := by
  subst ek66 ek44
  grind

/-- For two layers, with k33 = 1/⟨1/ms⟩ and k13 = k33⟨l/ms⟩, the in-plane stiffness k11 = ⟨qs⟩ + k13²/k33 equals ⟨ms⟩ − ⟨(l − k13)²/ms⟩. -/
theorem k11_eq_mean_modulus_minus_weighted_squares (l1 g1 l2 g2 f m1 m2 k33 k13 k11 : ℝ) (hl1 : 0 < l1) (hg1 : 0 < g1) (hl2 : 0 < l2)
    (hg2 : 0 < g2) (hf : 0 < f) (hne : f / m1 + (1 - f) / m2 ≠ 0) (hne1 : k33 ≠ 0)
    (em1 : m1 = l1 + 2 * g1) (em2 : m2 = l2 + 2 * g2)
    (ek33 : k33 = 1 / (f / m1 + (1 - f) / m2))
    (ek13 : k13 = k33 * (f * l1 / m1 + (1 - f) * l2 / m2))
    (ek11 : k11 = f * 4 * g1 * (l1 + g1) / m1 + (1 - f) * 4 * g2 * (l2 + g2) / m2 + k13 ^ 2 / k33) :
    k11 = f * m1 + (1 - f) * m2 - (f * (l1 - k13) ^ 2 / m1 + (1 - f) * (l2 - k13) ^ 2 / m2) := by
  subst ek11 ek13 ek33 em2 em1
  grind

/-- The plane-stress stiffness of a layer can be written as qs = 4g − 4g²/ms. -/
theorem plane_stress_stiffness_from_shear_and_longitudinal_moduli (l g ms qs : ℝ) (hl : 0 < l) (hg : 0 < g) (ems : ms = l + 2 * g)
    (eqs : qs = 4 * g * (l + g) / (l + 2 * g)) :
    qs = 4 * g - 4 * g ^ 2 / ms := by
  subst eqs ems
  field_simp
  ring

/-- For two layers with a common shear modulus g1, the stiffness k13 = k33⟨l/ms⟩ equals k33 − 2·g1, where k33 = 1/⟨1/ms⟩. -/
theorem equal_shear_moduli_k13_eq_k33_sub_twice_shear (l1 g1 l2 f : ℝ) (hl1 : 0 < l1) (hg1 : 0 < g1) (hl2 : 0 < l2) (hf : 0 < f)
    (hne : f / (l1 + 2 * g1) + (1 - f) / (l2 + 2 * g1) ≠ 0) :
    1 / (f / (l1 + 2 * g1) + (1 - f) / (l2 + 2 * g1)) * (f * l1 / (l1 + 2 * g1) + (1 - f) * l2 / (l2 + 2 * g1)) = 1 / (f / (l1 + 2 * g1) + (1 - f) / (l2 + 2 * g1)) - 2 * g1 := by
  grind

/-- For two layers, the effective biaxial modulus k11 + k12 − 2·k13²/k33 equals ky, the thickness average of the biaxial moduli of the layers. -/
theorem effective_biaxial_modulus_eq_thickness_average (l1 g1 l2 g2 f m1 m2 k33 k13 k11 k66 k12 ky : ℝ) (hl1 : 0 < l1) (hg1 : 0 < g1)
    (hl2 : 0 < l2) (hg2 : 0 < g2) (hf : 0 < f) (hne : f / m1 + (1 - f) / m2 ≠ 0)
    (hne1 : k33 ≠ 0) (em1 : m1 = l1 + 2 * g1) (em2 : m2 = l2 + 2 * g2)
    (ek33 : k33 = 1 / (f / m1 + (1 - f) / m2))
    (ek13 : k13 = k33 * (f * l1 / m1 + (1 - f) * l2 / m2))
    (ek11 : k11 = f * 4 * g1 * (l1 + g1) / m1 + (1 - f) * 4 * g2 * (l2 + g2) / m2 + k13 ^ 2 / k33)
    (ek66 : k66 = f * g1 + (1 - f) * g2) (ek12 : k12 = k11 - 2 * k66)
    (eky : ky = f * 2 * g1 * (3 * l1 + 2 * g1) / m1 + (1 - f) * 2 * g2 * (3 * l2 + 2 * g2) / m2) :
    k11 + k12 - 2 * k13 ^ 2 / k33 = ky := by
  subst eky ek12 ek66 ek11 ek13 ek33 em2 em1
  field_simp
  ring

end EffectiveStiffnessOfAFinePeriodic
